import Mathlib

/-!
# Effective spectral density of a damped nanotube mode coupled to a dot charge

A quantum dot with charge number n ∈ {0, 1} exerts a force Fn on one flexural mode of a model carbon nanotube. The mode has mass m and angular frequency ω₀, and is damped by a bath of harmonic oscillators with Ohmic spectral density mγω. The reorganisation energy is λ = F²/(2mω₀²). The dot sees the effective spectral density F² Im χ, where χ is the susceptibility of the mode:

J_eff(ω) = 2λω₀²γω / ((ω₀² − ω²)² + γ²ω²).

This formula is the premise, and the theorems are algebraic rewritings of it. In them, a is the mode frequency ω₀, w is the frequency ω, g is the friction rate γ, L is the reorganisation energy λ, and x is the ratio ω/ω_c, where ω_c = ω₀²/γ, so that x·a²/g is the frequency ω. All these quantities are positive.
-/

open Real

namespace EffectiveSpectralDensityOfADamped

/-- At critical damping, γ = 2ω₀, the effective spectral density equals 4λω₀³ω/(ω₀² + ω²)². -/
theorem spectral_density_at_critical_damping (w a L : ℝ) (hw : 0 < w) (ha : 0 < a) (hL : 0 < L)
    (hne : (a ^ 2 - w ^ 2) ^ 2 + (2 * a) ^ 2 * w ^ 2 ≠ 0) :
    2 * L * a ^ 2 * (2 * a) * w / ((a ^ 2 - w ^ 2) ^ 2 + (2 * a) ^ 2 * w ^ 2) = 4 * L * a ^ 3 * w / (a ^ 2 + w ^ 2) ^ 2 := by
  ring

/-- At the frequency ω = xω₀²/γ, the effective spectral density equals 2λx/((1 − x²ω₀²/γ²)² + x²). -/
theorem spectral_density_in_scaled_frequency (a g x L : ℝ) (ha : 0 < a) (hg : 0 < g) (hx : 0 < x) (hL : 0 < L)
    (hne : (a ^ 2 - (x * a ^ 2 / g) ^ 2) ^ 2 + g ^ 2 * (x * a ^ 2 / g) ^ 2 ≠ 0)
    (hne1 : (1 - x ^ 2 * a ^ 2 / g ^ 2) ^ 2 + x ^ 2 ≠ 0) :
    2 * L * a ^ 2 * g * (x * a ^ 2 / g) / ((a ^ 2 - (x * a ^ 2 / g) ^ 2) ^ 2 + g ^ 2 * (x * a ^ 2 / g) ^ 2) = 2 * L * x / ((1 - x ^ 2 * a ^ 2 / g ^ 2) ^ 2 + x ^ 2) := by
  field_simp

end EffectiveSpectralDensityOfADamped
